import Mathlib

/-!
# Site occupation variance in a diluted magnet and the uniform saddle point of φ⁴ theory

Two models in which an irrelevant variable is dangerous are considered.

The first is the diluted antiferromagnet Fe₁₋ₓZnₓF₂, on whose staggered order a uniform field acts as a random field. Each lattice site is independently either occupied by an Ising spin (Fe, occupation number 1) with probability 1 − x, or empty (Zn, occupation number 0) with probability x. The mean occupation number is 1 − x.

The second is φ⁴ theory with energy density ½(∇M)² + ½tM² + uM⁴, taken on the ordered side t < 0 with a uniform order parameter M. Here z is M, tt is |t| = −t > 0, and uu is the quartic coupling u > 0. Thus tt·z²/2 − uu·z⁴ is minus the energy density.
-/

open Real

namespace SiteOccupationVarianceInADiluted

/-- The variance of a site's occupation number, the probability-weighted sum of the squared deviations of 1 and 0 from the mean 1 − x, equals x(1 − x). -/
theorem site_occupation_variance (x : ℝ) (hx : 0 < x) :
    (1 - x) * (1 - (1 - x)) ^ 2 + x * (0 - (1 - x)) ^ 2 = x * (1 - x) := by
  ring

/-- For t < 0 and u > 0, the derivative of minus the uniform φ⁴ energy density with respect to the order parameter vanishes at M = √(|t|/(4u)). -/
theorem uniform_phi4_energy_stationary_at_ordered_value (tt uu : ℝ) (htt : 0 < tt) (huu : 0 < uu) :
    deriv (fun z ↦ tt * z ^ 2 / 2 - uu * z ^ 4) (√(tt / (4 * uu))) = 0 := by
  have hder : HasDerivAt (fun z ↦ tt * z ^ 2 / 2 - uu * z ^ 4) _ (√(tt / (4 * uu))) :=
    ((((hasDerivAt_id' _).fun_pow 2).const_mul tt).div_const 2).fun_sub (((hasDerivAt_id' _).fun_pow 4).const_mul uu)
  rw [hder.deriv]
  grind

end SiteOccupationVarianceInADiluted
